import Mathlib

/-!
# Thickness sensitivity of the RC delay of a wire

A wire of length ell, width w, thickness t and resistivity rho lies at distance d above a grounded plane, between two parallel neighbours at spacing s. The neighbours share its thickness; only this thickness varies. Res is the wire's resistance, Cvert its parallel-plate capacitance to the plane, Clat that to both neighbours together, Ctot their sum, and eps the permittivity. The neighbours are at zero potential, except where k appears: their potential then changes at 1 − k times the wire's rate. The factor x multiplies the thickness.

Per length, the wire has resistance r1 and capacitance c1; inductance and leakage are neglected. One end is stepped from zero to a constant voltage, the other is open. The time integral of the relative voltage shortfall at distance y from the driven end is r1·c1·(ell·y − y²/2).
-/

open Real

namespace ThicknessSensitivityOfTheRcDelay

/-- The time-integrated relative voltage shortfall, as a function of position along the wire, has zero slope at the open end. -/
theorem integrated_shortfall_slope_zero_at_open_end (ell r1 c1 : ℝ) (hell : 0 < ell) (hr1 : 0 < r1) (hc1 : 0 < c1) :
    deriv (fun y ↦ r1 * c1 * (ell * y - y ^ 2 / 2)) ell = 0 := by
  have hder : HasDerivAt (fun y ↦ r1 * c1 * (ell * y - y ^ 2 / 2)) _ ell :=
    (((hasDerivAt_id' _).const_mul ell).fun_sub (((hasDerivAt_id' _).fun_pow 2).div_const 2)).const_mul (r1 * c1)
  rw [hder.deriv]
  ring

/-- At the open end, the expression for the time-integrated relative voltage shortfall equals half the product of resistance per length, capacitance per length and squared wire length. -/
theorem integrated_shortfall_at_open_end (ell r1 c1 : ℝ) (hell : 0 < ell) (hr1 : 0 < r1) (hc1 : 0 < c1) :
    r1 * c1 * (ell * ell - ell ^ 2 / 2) = r1 * c1 * ell ^ 2 / 2 := by
  ring

/-- The logarithmic sensitivity of the wire's resistance to its thickness is −1. -/
theorem resistance_thickness_sensitivity (rho ell w t : ℝ) (hrho : 0 < rho) (hell : 0 < ell) (hw : 0 < w) (ht : 0 < t) :
    t * deriv (fun t ↦ log (rho * ell / (w * t))) t = -1 := by
  have hder : HasDerivAt (fun t ↦ log (rho * ell / (w * t))) _ t :=
    ((hasDerivAt_const _ (rho * ell)).fun_div ((hasDerivAt_id' _).const_mul w) (by positivity)).log (by positivity)
  rw [hder.deriv]
  field_simp
  ring

/-- The logarithmic sensitivity of the total capacitance to thickness equals the lateral share of that capacitance. -/
theorem capacitance_thickness_sensitivity (eps ell w t s d Clat Cvert : ℝ) (heps : 0 < eps) (hell : 0 < ell) (hw : 0 < w)
    (ht : 0 < t) (hs : 0 < s) (hd : 0 < d) (eClat : Clat = 2 * eps * t * ell / s)
    (eCvert : Cvert = eps * w * ell / d) :
    t * deriv (fun t ↦ log (eps * w * ell / d + 2 * eps * t * ell / s)) t = Clat / (Cvert + Clat) := by
  subst eCvert eClat
  have hder : HasDerivAt (fun t ↦ log (eps * w * ell / d + 2 * eps * t * ell / s)) _ t :=
    (((((hasDerivAt_id' _).const_mul (2 * eps)).mul_const ell).div_const s).const_add (eps * w * ell / d)).log (by positivity)
  rw [hder.deriv]
  ring

/-- The logarithmic sensitivity of the product of resistance and total capacitance to thickness is minus the share of the capacitance to the plane in the total. -/
theorem rc_thickness_sensitivity_eq_neg_vertical_share (rho eps ell w t s d Clat Cvert : ℝ) (hrho : 0 < rho) (heps : 0 < eps) (hell : 0 < ell)
    (hw : 0 < w) (ht : 0 < t) (hs : 0 < s) (hd : 0 < d)
    (eClat : Clat = 2 * eps * t * ell / s) (eCvert : Cvert = eps * w * ell / d) :
    t * deriv (fun t ↦ log (rho * ell / (w * t) * (eps * w * ell / d + 2 * eps * t * ell / s))) t = (-Cvert) / (Cvert + Clat) := by
  subst eCvert eClat
  have hder : HasDerivAt (fun t ↦ log (rho * ell / (w * t) * (eps * w * ell / d + 2 * eps * t * ell / s))) _ t :=
    (((hasDerivAt_const _ (rho * ell)).fun_div ((hasDerivAt_id' _).const_mul w) (by positivity)).fun_mul (((((hasDerivAt_id' _).const_mul (2 * eps)).mul_const ell).div_const s).const_add (eps * w * ell / d))).log (by positivity)
  rw [hder.deriv]
  field_simp
  ring

/-- The logarithmic sensitivity of the product of resistance and total capacitance to thickness is expressed through the thickness, the width and the two gaps alone. -/
theorem rc_thickness_sensitivity_from_geometry (rho eps ell w t s d : ℝ) (hrho : 0 < rho) (heps : 0 < eps) (hell : 0 < ell) (hw : 0 < w)
    (ht : 0 < t) (hs : 0 < s) (hd : 0 < d) :
    t * deriv (fun t ↦ log (rho * ell / (w * t) * (eps * w * ell / d + 2 * eps * t * ell / s))) t = (-1) / (1 + 2 * t * d / (w * s)) := by
  have hder : HasDerivAt (fun t ↦ log (rho * ell / (w * t) * (eps * w * ell / d + 2 * eps * t * ell / s))) _ t :=
    (((hasDerivAt_const _ (rho * ell)).fun_div ((hasDerivAt_id' _).const_mul w) (by positivity)).fun_mul (((((hasDerivAt_id' _).const_mul (2 * eps)).mul_const ell).div_const s).const_add (eps * w * ell / d))).log (by positivity)
  rw [hder.deriv]
  field_simp
  ring

/-- The product of resistance and total capacitance is a sum of two terms, one inversely proportional to the thickness and one independent of it. -/
theorem rc_product_from_geometry (rho eps ell w t s d Clat Cvert Ctot Res : ℝ) (hrho : 0 < rho) (heps : 0 < eps)
    (hell : 0 < ell) (hw : 0 < w) (ht : 0 < t) (hs : 0 < s) (hd : 0 < d)
    (eClat : Clat = 2 * eps * t * ell / s) (eCvert : Cvert = eps * w * ell / d)
    (eCtot : Ctot = Cvert + Clat) (eRes : Res = rho * ell / (w * t)) :
    Res * Ctot = rho * eps * ell ^ 2 * (1 / (t * d) + 2 / (w * s)) := by
  subst eRes eCtot eCvert eClat
  field_simp

/-- When the thickness is multiplied by x, the relative change of the product of resistance and total capacitance is 1/x − 1 times the original share of the capacitance to the plane. -/
theorem rc_relative_change_for_finite_thickness_change (rho eps ell w t s d x Clat Cvert Ctot Res : ℝ) (hrho : 0 < rho) (heps : 0 < eps)
    (hell : 0 < ell) (hw : 0 < w) (ht : 0 < t) (hs : 0 < s) (hd : 0 < d) (hx : 0 < x)
    (eClat : Clat = 2 * eps * t * ell / s) (eCvert : Cvert = eps * w * ell / d)
    (eCtot : Ctot = Cvert + Clat) (eRes : Res = rho * ell / (w * t)) :
    rho * ell / (w * (x * t)) * (eps * w * ell / d + 2 * eps * (x * t) * ell / s) / (Res * Ctot) - 1 = Cvert / Ctot * (1 / x - 1) := by
  subst eRes eCtot eCvert eClat
  field_simp
  ring

/-- For positive k, the thickness times the thickness derivative of the product of resistance and effective capacitance Cvert + k·Clat is −Res·Cvert, whatever the value of k. -/
theorem rc_absolute_shift_with_switching_neighbours (rho eps ell w t s d k Cvert Res : ℝ) (hrho : 0 < rho) (heps : 0 < eps) (hell : 0 < ell)
    (hw : 0 < w) (ht : 0 < t) (hs : 0 < s) (hd : 0 < d) (hk : 0 < k)
    (eCvert : Cvert = eps * w * ell / d) (eRes : Res = rho * ell / (w * t)) :
    t * deriv (fun t ↦ rho * ell / (w * t) * (eps * w * ell / d + k * (2 * eps * t * ell / s))) t = (-Res) * Cvert := by
  subst eRes eCvert
  have hder : HasDerivAt (fun t ↦ rho * ell / (w * t) * (eps * w * ell / d + k * (2 * eps * t * ell / s))) _ t :=
    ((hasDerivAt_const _ (rho * ell)).fun_div ((hasDerivAt_id' _).const_mul w) (by positivity)).fun_mul ((((((hasDerivAt_id' _).const_mul (2 * eps)).mul_const ell).div_const s).const_mul k).const_add (eps * w * ell / d))
  rw [hder.deriv]
  field_simp
  ring

/-- For positive k, the logarithmic sensitivity to thickness of the product of resistance and effective capacitance Cvert + k·Clat is minus the share of Cvert in that effective capacitance. -/
theorem rc_thickness_sensitivity_with_switching_neighbours (rho eps ell w t s d k Clat Cvert : ℝ) (hrho : 0 < rho) (heps : 0 < eps) (hell : 0 < ell)
    (hw : 0 < w) (ht : 0 < t) (hs : 0 < s) (hd : 0 < d) (hk : 0 < k)
    (eClat : Clat = 2 * eps * t * ell / s) (eCvert : Cvert = eps * w * ell / d) :
    t * deriv (fun t ↦ log (rho * ell / (w * t) * (eps * w * ell / d + k * (2 * eps * t * ell / s)))) t = (-Cvert) / (Cvert + k * Clat) := by
  subst eCvert eClat
  have hder : HasDerivAt (fun t ↦ log (rho * ell / (w * t) * (eps * w * ell / d + k * (2 * eps * t * ell / s)))) _ t :=
    (((hasDerivAt_const _ (rho * ell)).fun_div ((hasDerivAt_id' _).const_mul w) (by positivity)).fun_mul ((((((hasDerivAt_id' _).const_mul (2 * eps)).mul_const ell).div_const s).const_mul k).const_add (eps * w * ell / d))).log (by positivity)
  rw [hder.deriv]
  field_simp
  ring

end ThicknessSensitivityOfTheRcDelay
